import Mathlib

/-!
# Heat spreading from the cores of a chip: point source and squared offsets

Square cores tile an array on the surface of a homogeneous half-space of constant thermal conductivity kk. The state is steady, the surface is adiabatic apart from the sources, and the temperature tends to ambient far away. Heat from a surface point source of power Qs flows radially through hemispheres of radius rho and area 2π·rho². The temperature rise above ambient at distance rho is Qs/(2π·kk·rho).

The rise at the centre of one core due to another, uniformly heated core is the superposition of such contributions over the heated square. Along one axis of the array, uu is the offset of the heated core's centre from the monitored centre, and ss is the position of a source element relative to the heated core's centre. Both are in units of the core side, so uu + ss is the element's offset along that axis.
-/

open Real

namespace HeatSpreadingFromTheCoresOf

/-- For positive rho, Qs and kk, the temperature rise Qs/(2π·kk·rho) gives a heat flow through the hemisphere of radius rho equal to the source power Qs. By Fourier's law, this flow is −2π·rho²·kk times the derivative of the rise with respect to rho. -/
theorem point_source_fourier_flow_through_hemisphere_eq_power (rho Qs kk : ℝ) (hrho : 0 < rho) (hQs : 0 < Qs) (hkk : 0 < kk) :
    (-2) * π * rho ^ 2 * kk * deriv (fun rho ↦ Qs / (2 * π * kk * rho)) rho = Qs := by
  have hder : HasDerivAt (fun rho ↦ Qs / (2 * π * kk * rho)) _ rho :=
    (hasDerivAt_const _ Qs).fun_div ((hasDerivAt_id' _).const_mul (2 * π * kk)) (by positivity)
  rw [hder.deriv]
  field_simp
  ring

/-- When the core offset goes from uu to uu + 1, the squared offset of a source element along that axis changes by 2(uu + ss) + 1. -/
theorem squared_offset_change_under_shift_by_one_core (uu ss : ℝ) :
    (uu + 1 + ss) ^ 2 - (uu + ss) ^ 2 = 2 * (uu + ss) + 1 := by
  ring

end HeatSpreadingFromTheCoresOf
